import Mathlib

/-!
# Carrier drift and induced charge in an overdepleted planar diode

A planar diode with uniform donor density is fully depleted between its p⁺ contact (depth 0) and n⁺ contact (depth ds, the thickness), held at potentials 0 and Vs (applied plus built-in voltage). Vds is the depletion voltage, es the permittivity and xs the depth; overdepletion means Vs > Vds. The potential is φ = (Vs + Vds)·xs/ds − Vds·xs²/ds², and F = dφ/dxs is minus the field's depth component. Carriers created at depth xo drift as test charges with constant mobility mus, without diffusion or trapping; ts is the time since creation. A point charge Qs at depth xc adds a potential that vanishes on both contacts. Its integral Ψ over the plane at depth xs is Qs·xs·(ds − xc)/(es·ds) for xs ≤ xc and Qs·xc·(ds − xs)/(es·ds) for xs ≥ xc. All variables are taken positive.
-/

open Real

namespace CarrierDriftAndInducedChargeIn

/-- At the n⁺ contact, xs = ds, the potential φ equals the bias Vs. -/
theorem potential_at_n_contact_eq_bias (ds Vds Vs : ℝ) (hds : 0 < ds) (hVds : 0 < Vds) (hVs : 0 < Vs) :
    (Vs + Vds) * ds / ds - Vds * ds ^ 2 / ds ^ 2 = Vs := by
  field_simp
  ring

/-- The derivative of the potential with respect to depth is F(xs) = (Vs + Vds)/ds − 2·Vds·xs/ds². -/
theorem potential_gradient_linear_in_depth (xs ds Vds Vs : ℝ) (hxs : 0 < xs) (hds : 0 < ds) (hVds : 0 < Vds) (hVs : 0 < Vs) :
    deriv (fun xs ↦ (Vs + Vds) * xs / ds - Vds * xs ^ 2 / ds ^ 2) xs = (Vs + Vds) / ds - 2 * Vds * xs / ds ^ 2 := by
  have hder : HasDerivAt (fun xs ↦ (Vs + Vds) * xs / ds - Vds * xs ^ 2 / ds ^ 2) _ xs :=
    (((hasDerivAt_id' _).const_mul (Vs + Vds)).div_const ds).fun_sub ((((hasDerivAt_id' _).fun_pow 2).const_mul Vds).div_const (ds ^ 2))
  rw [hder.deriv]
  ring

/-- F(xs) equals (2·Vds/ds²)·(x* − xs), where x* = ds·(Vs + Vds)/(2·Vds) is the depth at which the linear field profile extrapolates to zero. -/
theorem field_proportional_to_distance_from_its_zero (xs ds Vds Vs : ℝ) (hxs : 0 < xs) (hds : 0 < ds) (hVds : 0 < Vds) (hVs : 0 < Vs) :
    (Vs + Vds) / ds - 2 * Vds * xs / ds ^ 2 = 2 * Vds / ds ^ 2 * (ds * (Vs + Vds) / (2 * Vds) - xs) := by
  field_simp

/-- The electron trajectory x(ts) = x* − (x* − xo)·exp(−2·mus·Vds·ts/ds²), with x* = ds·(Vs + Vds)/(2·Vds), satisfies the drift equation dx/dts = mus·F(x). -/
theorem electron_trajectory_satisfies_drift_equation (ds Vds mus ts xo Vs : ℝ) (hds : 0 < ds) (hVds : 0 < Vds) (hmus : 0 < mus) (hts : 0 < ts)
    (hxo : 0 < xo) (hVs : 0 < Vs) :
    deriv (fun ts ↦ ds * (Vs + Vds) / (2 * Vds) - (ds * (Vs + Vds) / (2 * Vds) - xo) * exp ((-2) * mus * Vds * ts / ds ^ 2)) ts = mus * ((Vs + Vds) / ds - 2 * Vds / ds ^ 2 * (ds * (Vs + Vds) / (2 * Vds) - (ds * (Vs + Vds) / (2 * Vds) - xo) * exp ((-2) * mus * Vds * ts / ds ^ 2))) := by
  have hder : HasDerivAt (fun ts ↦ ds * (Vs + Vds) / (2 * Vds) - (ds * (Vs + Vds) / (2 * Vds) - xo) * exp ((-2) * mus * Vds * ts / ds ^ 2)) _ ts :=
    ((((hasDerivAt_id' _).const_mul ((-2) * mus * Vds)).div_const (ds ^ 2)).exp.const_mul (ds * (Vs + Vds) / (2 * Vds) - xo)).const_sub (ds * (Vs + Vds) / (2 * Vds))
  rw [hder.deriv]
  field_simp
  ring

/-- Along the electron trajectory the velocity is mus·F(xo)·exp(−2·mus·Vds·ts/ds²). -/
theorem electron_velocity_decays_exponentially (ds Vds mus ts xo Vs : ℝ) (hds : 0 < ds) (hVds : 0 < Vds) (hmus : 0 < mus) (hts : 0 < ts)
    (hxo : 0 < xo) (hVs : 0 < Vs) :
    deriv (fun ts ↦ ds * (Vs + Vds) / (2 * Vds) - (ds * (Vs + Vds) / (2 * Vds) - xo) * exp ((-2) * mus * Vds * ts / ds ^ 2)) ts = mus * ((Vs + Vds) / ds - 2 * Vds * xo / ds ^ 2) * exp ((-2) * mus * Vds * ts / ds ^ 2) := by
  have hder : HasDerivAt (fun ts ↦ ds * (Vs + Vds) / (2 * Vds) - (ds * (Vs + Vds) / (2 * Vds) - xo) * exp ((-2) * mus * Vds * ts / ds ^ 2)) _ ts :=
    ((((hasDerivAt_id' _).const_mul ((-2) * mus * Vds)).div_const (ds ^ 2)).exp.const_mul (ds * (Vs + Vds) / (2 * Vds) - xo)).const_sub (ds * (Vs + Vds) / (2 * Vds))
  rw [hder.deriv]
  field_simp

/-- Along the hole trajectory x(ts) = x* − (x* − xo)·exp(2·mus·Vds·ts/ds²), with x* = ds·(Vs + Vds)/(2·Vds), the velocity is −mus·F(xo)·exp(2·mus·Vds·ts/ds²). -/
theorem hole_velocity_grows_exponentially (ds Vds mus ts xo Vs : ℝ) (hds : 0 < ds) (hVds : 0 < Vds) (hmus : 0 < mus) (hts : 0 < ts)
    (hxo : 0 < xo) (hVs : 0 < Vs) :
    deriv (fun ts ↦ ds * (Vs + Vds) / (2 * Vds) - (ds * (Vs + Vds) / (2 * Vds) - xo) * exp (2 * mus * Vds * ts / ds ^ 2)) ts = (-mus) * ((Vs + Vds) / ds - 2 * Vds * xo / ds ^ 2) * exp (2 * mus * Vds * ts / ds ^ 2) := by
  have hder : HasDerivAt (fun ts ↦ ds * (Vs + Vds) / (2 * Vds) - (ds * (Vs + Vds) / (2 * Vds) - xo) * exp (2 * mus * Vds * ts / ds ^ 2)) _ ts :=
    ((((hasDerivAt_id' _).const_mul (2 * mus * Vds)).div_const (ds ^ 2)).exp.const_mul (ds * (Vs + Vds) / (2 * Vds) - xo)).const_sub (ds * (Vs + Vds) / (2 * Vds))
  rw [hder.deriv]
  field_simp

/-- The expression ds²/(2·mus·Vds)·ln[(Vs + Vds)/(Vs − Vds)], which for Vs > Vds is the time a carrier takes to cross the full thickness, has the derivative −ds²/(mus·(Vs² − Vds²)) with respect to the bias Vs, for Vs ≠ Vds. -/
theorem crossing_time_derivative_wrt_bias (ds Vds mus Vs : ℝ) (hds : 0 < ds) (hVds : 0 < Vds) (hmus : 0 < mus) (hVs : 0 < Vs)
    (hne : Vs - Vds ≠ 0) (hne1 : mus * (Vs ^ 2 - Vds ^ 2) ≠ 0) :
    deriv (fun Vs ↦ ds ^ 2 / (2 * mus * Vds) * log ((Vs + Vds) / (Vs - Vds))) Vs = (-ds ^ 2) / (mus * (Vs ^ 2 - Vds ^ 2)) := by
  have hder : HasDerivAt (fun Vs ↦ ds ^ 2 / (2 * mus * Vds) * log ((Vs + Vds) / (Vs - Vds))) _ Vs :=
    ((((hasDerivAt_id' _).add_const Vds).fun_div ((hasDerivAt_id' _).sub_const Vds) hne).log (by positivity)).const_mul (ds ^ 2 / (2 * mus * Vds))
  rw [hder.deriv]
  grind

/-- The slope of the branch of Ψ on the n⁺ side of the point charge, minus the slope of the branch on the p⁺ side, is −Qs/es. -/
theorem integrated_potential_slope_jump (xs ds xc Qs es : ℝ) (hxs : 0 < xs) (hds : 0 < ds) (hxc : 0 < xc) (hQs : 0 < Qs)
    (hes : 0 < es) :
    deriv (fun xs ↦ Qs * xc * (ds - xs) / (es * ds)) xs - deriv (fun xs ↦ Qs * xs * (ds - xc) / (es * ds)) xs = (-Qs) / es := by
  have hder1 : HasDerivAt (fun xs ↦ Qs * xc * (ds - xs) / (es * ds)) _ xs :=
    (((hasDerivAt_id' _).const_sub ds).const_mul (Qs * xc)).div_const (es * ds)
  have hder2 : HasDerivAt (fun xs ↦ Qs * xs * (ds - xc) / (es * ds)) _ xs :=
    (((hasDerivAt_id' _).const_mul Qs).mul_const (ds - xc)).div_const (es * ds)
  rw [hder1.deriv, hder2.deriv]
  field_simp
  ring

/-- The charge induced on the p⁺ contact, given by Gauss's law as −es times the slope of Ψ on that side of the point charge, equals −Qs·(1 − xc/ds). -/
theorem induced_charge_on_p_contact (xs ds xc Qs es : ℝ) (hxs : 0 < xs) (hds : 0 < ds) (hxc : 0 < xc) (hQs : 0 < Qs)
    (hes : 0 < es) :
    (-es) * deriv (fun xs ↦ Qs * xs * (ds - xc) / (es * ds)) xs = (-Qs) * (1 - xc / ds) := by
  have hder : HasDerivAt (fun xs ↦ Qs * xs * (ds - xc) / (es * ds)) _ xs :=
    (((hasDerivAt_id' _).const_mul Qs).mul_const (ds - xc)).div_const (es * ds)
  rw [hder.deriv]
  field_simp

/-- The charge induced on the n⁺ contact, given by Gauss's law as es times the slope of Ψ on that side of the point charge, equals −Qs·xc/ds. -/
theorem induced_charge_on_n_contact (xs ds xc Qs es : ℝ) (hxs : 0 < xs) (hds : 0 < ds) (hxc : 0 < xc) (hQs : 0 < Qs)
    (hes : 0 < es) :
    es * deriv (fun xs ↦ Qs * xc * (ds - xs) / (es * ds)) xs = (-Qs) * xc / ds := by
  have hder : HasDerivAt (fun xs ↦ Qs * xc * (ds - xs) / (es * ds)) _ xs :=
    (((hasDerivAt_id' _).const_sub ds).const_mul (Qs * xc)).div_const (es * ds)
  rw [hder.deriv]
  field_simp

end CarrierDriftAndInducedChargeIn
